import Mathlib

/-!
# Electrostatic energy of a gate stack with interface charge

An insulator and a barrier layer lie between a metal gate and a channel electron gas. Both layers are linear dielectrics, and charge sits at the interface between them. The channel is the zero of potential. Energies and charges are per area.

ca and cc are the capacitances per area of the insulator and the barrier. v is the gate voltage, with constant built-in voltages absorbed in it. s is the net interface charge per area: the fixed charge plus the negative charge of the electrons in interface states. ca, cc, v and s are all taken as positive. ps is the potential of the interface, set by the charge balance to (ca·v + s)/(ca + cc).
-/

open Real

namespace ElectrostaticEnergyOfAGateStack

/-- At the interface potential ps, the field energy of the two layers less the work v·ca·(v − ps) of the gate supply equals (ca·v + s)²/(2(ca + cc)) − ca·v²/2. -/
theorem field_energy_less_gate_supply_work (ca cc v s ps : ℝ) (hca : 0 < ca) (hcc : 0 < cc) (hv : 0 < v) (hs : 0 < s)
    (eps : ps = (ca * v + s) / (ca + cc)) :
    ca * (v - ps) ^ 2 / 2 + cc * ps ^ 2 / 2 - v * ca * (v - ps) = (ca * v + s) ^ 2 / (2 * (ca + cc)) - ca * v ^ 2 / 2 := by
  subst eps
  field_simp
  ring

/-- At the interface potential ps, the product of interface charge and interface potential, less the field energy of the two layers, equals (ca·v + s)²/(2(ca + cc)) − ca·v²/2. -/
theorem interface_charge_term_less_field_energy (ca cc v s ps : ℝ) (hca : 0 < ca) (hcc : 0 < cc) (hv : 0 < v) (hs : 0 < s)
    (eps : ps = (ca * v + s) / (ca + cc)) :
    s * ps - ca * (v - ps) ^ 2 / 2 - cc * ps ^ 2 / 2 = (ca * v + s) ^ 2 / (2 * (ca + cc)) - ca * v ^ 2 / 2 := by
  subst eps
  field_simp
  ring

end ElectrostaticEnergyOfAGateStack
